import Mathlib

/-!
# A hydrogen-like shell perturbed by a distant nucleus: dipole and quadrupole shifts

An electron in shell n of a nucleus of charge Za is perturbed by a distant bare nucleus fixed at z = Rs (atomic units, first order, through Rs⁻³, no electron transfer). Parabolic states have n₁ nodes in s = Za(r−z)/n and n₂ in t = Za(r+z)/n; D = n₁−n₂, and m is the magnetic quantum number's absolute value. For a normalised Laguerre factor with k nodes, Ak = 2k+m+1 is its variable's mean. s1, s2, s3 and t1, t2, t3 are the means of s, s², s³ and t, t², t³, weighted by the squared factors. Their Laguerre-recurrence expressions and the volume weight s+t are premises. zav and Qav are the expectation values of z and Q = (3z²−r²)/2. For H(n=2) and a proton, Wgen is the energy, including nuclear repulsion, relative to the separated atoms.
-/

open Real

namespace AHydrogenLikeShellPerturbedBy

/-- For k > 0 and m > 0, the recurrence expression for the second moment of a Laguerre factor equals (3Ak² + 1 − m²)/2. -/
theorem laguerre_second_moment_closed_form (k m Ak : ℝ) (hk : 0 < k) (hm : 0 < m) (eAk : Ak = 2 * k + m + 1) :
    Ak ^ 2 + (k + 1) * (k + 1 + m) + k * (k + m) = (3 * Ak ^ 2 + 1 - m ^ 2) / 2 := by
  subst eAk
  ring

/-- For k > 0 and m > 0, the recurrence expression for the third moment of a Laguerre factor equals Ak(5Ak² + 7 − 3m²)/2. -/
theorem laguerre_third_moment_closed_form (k m Ak : ℝ) (hk : 0 < k) (hm : 0 < m) (eAk : Ak = 2 * k + m + 1) :
    Ak ^ 3 + (3 * Ak + 2) * (k + 1) * (k + 1 + m) + (3 * Ak - 2) * k * (k + m) = Ak * (5 * Ak ^ 2 + 7 - 3 * m ^ 2) / 2 := by
  subst eAk
  ring

/-- For m > 0, with first moments n + D and n − D and the closed-form second moments, the mean displacement zav = (t2 − s2)/(4Za) equals −3nD/(2Za). -/
theorem mean_z_from_second_moments (Za n m D s1 s2 t1 t2 zav : ℝ) (hZa : 0 < Za) (hn : 0 < n) (hm : 0 < m)
    (es1 : s1 = n + D) (es2 : s2 = (3 * s1 ^ 2 + 1 - m ^ 2) / 2) (et1 : t1 = n - D)
    (et2 : t2 = (3 * t1 ^ 2 + 1 - m ^ 2) / 2) (ezav : zav = (t2 - s2) / (4 * Za)) :
    zav = (-3) * n * D / (2 * Za) := by
  subst ezav et2 et1 es2 es1
  ring

/-- With z = n(t − s)/(2Za) and r = n(s + t)/(2Za), the quadrupole (3z² − r²)/2 equals n²(s² − 4st + t²)/(4Za²). -/
theorem quadrupole_in_parabolic_variables (s t Za n : ℝ) (hs : 0 < s) (ht : 0 < t) (hZa : 0 < Za) (hn : 0 < n) :
    (3 * (n * (t - s) / (2 * Za)) ^ 2 - (n * (s + t) / (2 * Za)) ^ 2) / 2 = n ^ 2 * (s ^ 2 - 4 * s * t + t ^ 2) / (4 * Za ^ 2) := by
  ring

/-- The volume weight s + t times the quadrupole polynomial s² − 4st + t² equals s³ + t³ − 3st(s + t). -/
theorem volume_weight_times_quadrupole_polynomial (s t : ℝ) (hs : 0 < s) (ht : 0 < t) :
    (s + t) * (s ^ 2 - 4 * s * t + t ^ 2) = s ^ 3 + t ^ 3 - 3 * s * t * (s + t) := by
  ring

/-- For m > 0, the closed-form third moments of s and t, with first moments n + D and n − D, add up to 5n³ + 15nD² + n(7 − 3m²). -/
theorem sum_of_third_moments (n m D s1 s3 t1 t3 : ℝ) (hn : 0 < n) (hm : 0 < m) (es1 : s1 = n + D)
    (es3 : s3 = s1 * (5 * s1 ^ 2 + 7 - 3 * m ^ 2) / 2) (et1 : t1 = n - D)
    (et3 : t3 = t1 * (5 * t1 ^ 2 + 7 - 3 * m ^ 2) / 2) :
    s3 + t3 = 5 * n ^ 3 + 15 * n * D ^ 2 + n * (7 - 3 * m ^ 2) := by
  subst et3 et1 es3 es1
  ring

/-- For m > 0, the closed-form moments give 9n(n² − D²) + 3n(1 − m²) for 3(s2·t1 + s1·t2), the factorised mean of 3st(s + t). -/
theorem mixed_moment_term (n m D s1 s2 t1 t2 : ℝ) (hn : 0 < n) (hm : 0 < m) (es1 : s1 = n + D)
    (es2 : s2 = (3 * s1 ^ 2 + 1 - m ^ 2) / 2) (et1 : t1 = n - D)
    (et2 : t2 = (3 * t1 ^ 2 + 1 - m ^ 2) / 2) :
    3 * (s2 * t1 + s1 * t2) = 9 * n * (n ^ 2 - D ^ 2) + 3 * n * (1 - m ^ 2) := by
  subst et2 et1 es2 es1
  ring

/-- For m > 0, the quadrupole average built from the closed-form moments equals n²(6D² − n² + 1)/(2Za²), in which m has cancelled. -/
theorem mean_quadrupole_from_moments (Za n m D s1 s2 s3 t1 t2 t3 Qav : ℝ) (hZa : 0 < Za) (hn : 0 < n) (hm : 0 < m)
    (es1 : s1 = n + D) (es2 : s2 = (3 * s1 ^ 2 + 1 - m ^ 2) / 2)
    (es3 : s3 = s1 * (5 * s1 ^ 2 + 7 - 3 * m ^ 2) / 2) (et1 : t1 = n - D)
    (et2 : t2 = (3 * t1 ^ 2 + 1 - m ^ 2) / 2)
    (et3 : t3 = t1 * (5 * t1 ^ 2 + 7 - 3 * m ^ 2) / 2)
    (eQav : Qav = n ^ 2 / (4 * Za ^ 2) * (s3 + t3 - 3 * (s2 * t1 + s1 * t2)) / (2 * n)) :
    Qav = n ^ 2 * (6 * D ^ 2 - n ^ 2 + 1) / (2 * Za ^ 2) := by
  subst eQav et3 et2 et1 es3 es2 es1
  field_simp
  ring

/-- For n = 2 and both charges 1, the sum of the unperturbed energy, the monopole, dipole and quadrupole terms, the nuclear repulsion 1/Rs and the binding energy 1/8 equals Wgen = 3D/Rs² − 6(2D² − 1)/Rs³. -/
theorem hydrogen_n2_proton_energy_shift (Rs D Wgen : ℝ) (hRs : 0 < Rs)
    (eWgen : Wgen = 3 * D / Rs ^ 2 - 6 * (2 * D ^ 2 - 1) / Rs ^ 3) :
    (-1 ^ 2) / (2 * 2 ^ 2) - 1 / Rs + 3 * 1 * 2 * D / (2 * 1 * Rs ^ 2) - 1 * 2 ^ 2 * (6 * D ^ 2 - 2 ^ 2 + 1) / (2 * 1 ^ 2 * Rs ^ 3) + 1 / Rs + 1 / 8 = Wgen := by
  subst eWgen
  ring

/-- For H(n=2) and a proton, the shift of the σ state (n₁, n₂, m) = (0, 1, 0), with D = −1, minus that of the π states, with D = 0, is −3/Rs² − 12/Rs³. -/
theorem gap_of_sigma_010_relative_to_pi (Rs : ℝ) (hRs : 0 < Rs) :
    3 * (-1) / Rs ^ 2 - 6 * (2 * (-1) ^ 2 - 1) / Rs ^ 3 - (3 * 0 / Rs ^ 2 - 6 * (2 * 0 ^ 2 - 1) / Rs ^ 3) = (-3) / Rs ^ 2 - 12 / Rs ^ 3 := by
  ring

/-- If the dipole term is given the wrong sign, −3D/Rs², the shift at D = −1 minus that at D = 0 comes out as 3/Rs² − 12/Rs³ instead. -/
theorem gap_with_wrong_dipole_sign (Rs : ℝ) (hRs : 0 < Rs) :
    (-3) * (-1) / Rs ^ 2 - 6 * (2 * (-1) ^ 2 - 1) / Rs ^ 3 - ((-3) * 0 / Rs ^ 2 - 6 * (2 * 0 ^ 2 - 1) / Rs ^ 3) = 3 / Rs ^ 2 - 12 / Rs ^ 3 := by
  ring

end AHydrogenLikeShellPerturbedBy
